import Mathlib

/-!
# Steady copper deficit at the floor of a blind via

A cylindrical blind via of depth L is filled with copper plating electrolyte. Copper ions move in it by diffusion alone, with constant diffusion coefficient D. During deposition the sidewall consumes copper uniformly and the floor consumes none; s is the amount of copper consumed per unit volume of the via and unit time. The coordinate z runs from the mouth, z = 0, to the floor, z = L. The mean concentration over the cross-section is held at the bath value at the mouth. The deficit is the bath concentration minus this mean concentration at depth z. Its steady profile during deposition is s(Lz − z²/2)/D.
-/

open Real

namespace SteadyCopperDeficitAtTheFloor

/-- The derivative of the steady deficit profile s(Lz − z²/2)/D with respect to z is zero at the via floor, z = L. -/
theorem steady_deficit_slope_zero_at_floor (L D s : ℝ) (hL : 0 < L) (hD : 0 < D) (hs : 0 < s) :
    deriv (fun z ↦ s * (L * z - z ^ 2 / 2) / D) L = 0 := by
  have hder : HasDerivAt (fun z ↦ s * (L * z - z ^ 2 / 2) / D) _ L :=
    ((((hasDerivAt_id' _).const_mul L).fun_sub (((hasDerivAt_id' _).fun_pow 2).div_const 2)).const_mul s).div_const D
  rw [hder.deriv]
  ring

/-- At the via floor, z = L, the steady deficit profile s(Lz − z²/2)/D has the value sL²/(2D). -/
theorem steady_deficit_at_floor (L D s : ℝ) (hL : 0 < L) (hD : 0 < D) (hs : 0 < s) :
    s * (L * L - L ^ 2 / 2) / D = s * L ^ 2 / (2 * D) := by
  ring

end SteadyCopperDeficitAtTheFloor
